import Mathlib

/-!
# Transconductance of an AlGaN/GaN HEMT with source and drain resistances

An AlGaN/GaN high-electron-mobility transistor has zero gate current and constant source and drain resistances Rs and Rd. Its gated channel is assumed to follow the saturation law I = (b1/2)·w1²·(1 + l1·v1). Here w1 is the internal gate–source voltage minus the threshold voltage (the overdrive), v1 the internal drain–source voltage, b1 the gain factor β, and l1 the channel-length modulation coefficient λ. Solved for the overdrive at drain current i1, the law gives hh = √(2·i1/(b1·(1 + l1·v1))); gmh and gdh are the intrinsic transconductance and output conductance at that point.

For a general channel law, gm and gd are the intrinsic transconductance and output conductance, and Dg = 1 + gm·Rs + gd·(Rs + Rd). The terminal transconductance gm/Dg and terminal output conductance gd/Dg are taken as given from the small-signal network. All quantities are positive.
-/

open Real

namespace TransconductanceOfAnAlganGanHemt

/-- For the saturation law, the derivative of the drain current with respect to the overdrive w1, at fixed internal drain voltage, is b1·w1·(1 + l1·v1). -/
theorem saturation_law_intrinsic_transconductance (v1 w1 b1 l1 : ℝ) (hv1 : 0 < v1) (hw1 : 0 < w1) (hb1 : 0 < b1) (hl1 : 0 < l1) :
    deriv (fun w1 ↦ b1 / 2 * w1 ^ 2 * (1 + l1 * v1)) w1 = b1 * w1 * (1 + l1 * v1) := by
  have hder : HasDerivAt (fun w1 ↦ b1 / 2 * w1 ^ 2 * (1 + l1 * v1)) _ w1 :=
    (((hasDerivAt_id' _).fun_pow 2).const_mul (b1 / 2)).mul_const (1 + l1 * v1)
  rw [hder.deriv]
  ring

/-- For the saturation law, the derivative of the drain current with respect to the internal drain voltage v1, at fixed overdrive, is (b1·l1/2)·w1². -/
theorem saturation_law_intrinsic_output_conductance (v1 w1 b1 l1 : ℝ) (hv1 : 0 < v1) (hw1 : 0 < w1) (hb1 : 0 < b1) (hl1 : 0 < l1) :
    deriv (fun v1 ↦ b1 / 2 * w1 ^ 2 * (1 + l1 * v1)) v1 = b1 * l1 / 2 * w1 ^ 2 := by
  have hder : HasDerivAt (fun v1 ↦ b1 / 2 * w1 ^ 2 * (1 + l1 * v1)) _ v1 :=
    (((hasDerivAt_id' _).const_mul l1).const_add 1).const_mul (b1 / 2 * w1 ^ 2)
  rw [hder.deriv]
  ring

/-- For the inverted saturation law, the derivative of the overdrive with respect to the drain current, at fixed internal drain voltage, is 1/gmh, the reciprocal of the intrinsic transconductance. -/
theorem overdrive_slope_in_current_eq_inverse_transconductance (i1 v1 b1 l1 hh gmh : ℝ) (hi1 : 0 < i1) (hv1 : 0 < v1) (hb1 : 0 < b1) (hl1 : 0 < l1)
    (ehh : hh = √(2 * i1 / (b1 * (1 + l1 * v1)))) (egmh : gmh = b1 * hh * (1 + l1 * v1)) :
    deriv (fun i1 ↦ √(2 * i1 / (b1 * (1 + l1 * v1)))) i1 = 1 / gmh := by
  subst egmh ehh
  have hder : HasDerivAt (fun i1 ↦ √(2 * i1 / (b1 * (1 + l1 * v1)))) _ i1 :=
    (((hasDerivAt_id' _).const_mul 2).div_const (b1 * (1 + l1 * v1))).sqrt (by positivity)
  rw [hder.deriv]
  field_simp

/-- For the inverted saturation law, the derivative of the overdrive with respect to the internal drain voltage, at fixed drain current, is −gdh/gmh, minus the ratio of intrinsic output conductance to intrinsic transconductance. -/
theorem overdrive_slope_in_drain_voltage_eq_neg_conductance_ratio (i1 v1 b1 l1 hh gdh gmh : ℝ) (hi1 : 0 < i1) (hv1 : 0 < v1) (hb1 : 0 < b1) (hl1 : 0 < l1)
    (ehh : hh = √(2 * i1 / (b1 * (1 + l1 * v1)))) (egdh : gdh = b1 * l1 * hh ^ 2 / 2)
    (egmh : gmh = b1 * hh * (1 + l1 * v1)) :
    deriv (fun v1 ↦ √(2 * i1 / (b1 * (1 + l1 * v1)))) v1 = (-gdh) / gmh := by
  subst egmh egdh ehh
  have hder : HasDerivAt (fun v1 ↦ √(2 * i1 / (b1 * (1 + l1 * v1)))) _ v1 :=
    ((hasDerivAt_const _ (2 * i1)).fun_div ((((hasDerivAt_id' _).const_mul l1).const_add 1).const_mul b1) (by positivity)).sqrt (by positivity)
  rw [hder.deriv]
  grind

/-- With terminal transconductance g_ext = gm/Dg and terminal output conductance g_o = gd/Dg, the quotient g_ext/(1 − g_ext·Rs − g_o·(Rs + Rd)) equals the intrinsic transconductance gm, provided its denominator is nonzero. -/
theorem intrinsic_transconductance_from_terminal_conductances (gm gd Rs Rd Dg : ℝ) (hgm : 0 < gm) (hgd : 0 < gd) (hRs : 0 < Rs) (hRd : 0 < Rd)
    (hne : 1 - gm / Dg * Rs - gd / Dg * (Rs + Rd) ≠ 0)
    (eDg : Dg = 1 + gm * Rs + gd * (Rs + Rd)) :
    gm / Dg / (1 - gm / Dg * Rs - gd / Dg * (Rs + Rd)) = gm := by
  subst eDg
  field_simp
  ring

end TransconductanceOfAnAlganGanHemt
